import Mathlib

/-!
# Diffusion-limited growth of oxide precipitates in silicon

Interstitial oxygen in a silicon crystal diffuses to equal spherical oxide precipitates, which grow from zero radius and drain the surrounding matrix. The diffusion field around each sphere is taken as quasi-steady, with the concentration cm1 − (cm1 − cs1)·Rr/r at distance r from the centre of the sphere. Here cm1 is the mean oxygen concentration of the matrix, used as the far-field value, cs1 is the oxygen concentration in the matrix next to the precipitate, in equilibrium with it, and Rr is the precipitate radius. The symbol y is the precipitate radius divided by its final radius. With a fixed number of precipitates and conserved oxygen, the remaining supersaturation is proportional to 1 − y³, and separating the variables of the growth equation leaves y/(1 − y³) to be integrated over y.
-/

open Real

namespace DiffusionLimitedGrowthOfOxidePrecipitates

/-- The quasi-steady oxygen concentration around a spherical precipitate has the radial derivative (cm1 − cs1)/Rr at the precipitate surface r = Rr. -/
theorem concentration_gradient_at_precipitate_surface (cm1 cs1 Rr : ℝ) (hcm1 : 0 < cm1) (hcs1 : 0 < cs1) (hRr : 0 < Rr) :
    deriv (fun r ↦ cm1 - (cm1 - cs1) * Rr / r) Rr = (cm1 - cs1) / Rr := by
  have hder : HasDerivAt (fun r ↦ cm1 - (cm1 - cs1) * Rr / r) _ Rr :=
    ((hasDerivAt_const _ ((cm1 - cs1) * Rr)).fun_div (hasDerivAt_id' _) (by positivity)).const_sub cm1
  rw [hder.deriv]
  field_simp
  ring

/-- For positive y other than 1, the growth integrand y/(1 − y³) equals one third of the sum of 1/(1 − y) and (y − 1)/(1 + y + y²). -/
theorem growth_integrand_partial_fractions (y : ℝ) (hy : 0 < y) (hne : 1 - y ^ 3 ≠ 0) (hne1 : 1 - y ≠ 0) :
    y / (1 - y ^ 3) = (1 / (1 - y) + (y - 1) / (1 + y + y ^ 2)) / 3 := by
  field_simp
  ring

end DiffusionLimitedGrowthOfOxidePrecipitates
